import Mathlib

/-!
# Field at the rounded edge of a guard ring

The edge of a p⁺ guard ring in a uniformly doped n-type semiconductor is modelled as an abrupt, one-sided cylindrical junction in the depletion approximation. KK = qN/ε, with elementary charge q, donor density N and uniform permittivity ε. rho is the distance from the cylinder axis, rr the junction radius, dd the outer depletion radius and ww = dd−rr the depletion width. Gauss's law gives the n-side field magnitude (KK/2)(dd²/rho−rho), largest at rho = rr. With uu = dd²/rr²−1, the total junction voltage is KK·rr²·g(uu)/4, where g(uu) = (1+uu)·ln(1+uu)−uu. Finally, ss = L/rr, where L is the depletion width of a planar junction at the same voltage and doping. The auxiliary function k(ss) = ln(1+2ss+2ss²/3)−6ss/(3+2ss) is used in deriving the upper bound 1+ss/3 on the ratio of edge to planar peak field.
-/

open Real

namespace FieldAtTheRoundedEdgeOf

/-- The derivative of the n-side field magnitude (KK/2)(dd²/rho − rho) with respect to the distance rho from the axis is −(KK/2)(dd²/rho² + 1). -/
theorem n_side_field_radial_derivative (rho dd KK : ℝ) (hrho : 0 < rho) (hdd : 0 < dd) (hKK : 0 < KK) :
    deriv (fun rho ↦ KK / 2 * (dd ^ 2 / rho - rho)) rho = (-KK) / 2 * (dd ^ 2 / rho ^ 2 + 1) := by
  have hder : HasDerivAt (fun rho ↦ KK / 2 * (dd ^ 2 / rho - rho)) _ rho :=
    (((hasDerivAt_const _ (dd ^ 2)).fun_div (hasDerivAt_id' _) (by positivity)).fun_sub (hasDerivAt_id' _)).const_mul (KK / 2)
  rw [hder.deriv]
  ring

/-- For uu > 0, the derivative of the dimensionless junction voltage g(uu) = (1 + uu)·ln(1 + uu) − uu with respect to uu is ln(1 + uu). -/
theorem dimensionless_voltage_derivative (uu : ℝ) (huu : 0 < uu) :
    deriv (fun uu ↦ (1 + uu) * log (1 + uu) - uu) uu = log (1 + uu) := by
  have hder : HasDerivAt (fun uu ↦ (1 + uu) * log (1 + uu) - uu) _ uu :=
    (((hasDerivAt_id' _).const_add 1).fun_mul (((hasDerivAt_id' _).const_add 1).log (by positivity))).fun_sub (hasDerivAt_id' _)
  rw [hder.deriv]
  field_simp
  ring

/-- With the outer depletion radius written as rr + ww, the peak field at the edge, KK·((rr + ww)² − rr²)/(2rr), equals KK·ww·(1 + ww/(2rr)). -/
theorem peak_field_in_terms_of_depletion_width (rr KK ww : ℝ) (hrr : 0 < rr) (hKK : 0 < KK) (hww : 0 < ww) :
    KK * ((rr + ww) ^ 2 - rr ^ 2) / (2 * rr) = KK * ww * (1 + ww / (2 * rr)) := by
  field_simp
  ring

/-- For ss > 0, the expression 2(3 + 2ss)/(3 + 6ss + 2ss²) − 18/(3 + 2ss)², which arises as the slope of the auxiliary function k, equals the single fraction 4ss²(9 + 4ss)/((3 + 6ss + 2ss²)(3 + 2ss)²). -/
theorem auxiliary_slope_as_single_fraction (ss : ℝ) (hss : 0 < ss) :
    2 * (3 + 2 * ss) / (3 + 6 * ss + 2 * ss ^ 2) - 18 / (3 + 2 * ss) ^ 2 = 4 * ss ^ 2 * (9 + 4 * ss) / ((3 + 6 * ss + 2 * ss ^ 2) * (3 + 2 * ss) ^ 2) := by
  field_simp
  ring

end FieldAtTheRoundedEdgeOf
